import Mathlib

/-!
# Threshold heating rate for a low-melting metal film on a barrier metal

A film of a low-melting metal reacts with a barrier metal to form a compound layer of thickness x. The layer grows as d(x²)/dt = k, with the Arrhenius rate constant k = k₀·exp(−q/w). Here w is the absolute temperature and q = Q/R is the molar activation energy divided by the gas constant.

The film is heated at a constant rate. Some of the metal survives to its melting temperature b only if this rate exceeds a threshold, which is estimated as β = k(b)·b²/(q·X²), where X is the compound thickness that uses up the film. The rate constant has the known value kₐ at the temperature a. With kₐ, b and X held fixed, exp(q·(1/a − 1/b))/q is β divided by the constant kₐ·b²/X².
-/

open Real

namespace ThresholdHeatingRateForALow

/-- The derivative of w²/q times the Arrhenius factor exp(−q/w) with respect to the temperature w is the Arrhenius factor times 1 + 2w/q. -/
theorem deriv_temperature_sq_div_q_mul_arrhenius_factor (q w : ℝ) (hq : 0 < q) (hw : 0 < w) :
    deriv (fun w ↦ w ^ 2 / q * exp ((-q) / w)) w = exp ((-q) / w) * (1 + 2 * w / q) := by
  have hder : HasDerivAt (fun w ↦ w ^ 2 / q * exp ((-q) / w)) _ w :=
    (((hasDerivAt_id' _).fun_pow 2).div_const q).fun_mul ((hasDerivAt_const _ (-q)).fun_div (hasDerivAt_id' _) (by positivity)).exp
  rw [hder.deriv]
  field_simp
  ring

/-- The derivative of the logarithm of the estimated threshold heating rate with respect to the logarithm of the activation energy, at a fixed rate constant at the temperature a, is q·(1/a − 1/b) − 1. -/
theorem log_log_sensitivity_of_threshold_estimate_to_activation_energy (q a b : ℝ) (hq : 0 < q) (ha : 0 < a) (hb : 0 < b) :
    q * deriv (fun q ↦ log (exp (q * (1 / a - 1 / b)) / q)) q = q * (1 / a - 1 / b) - 1 := by
  have hder : HasDerivAt (fun q ↦ log (exp (q * (1 / a - 1 / b)) / q)) _ q :=
    (((hasDerivAt_id' _).mul_const (1 / a - 1 / b)).exp.fun_div (hasDerivAt_id' _) (by positivity)).log (by positivity)
  rw [hder.deriv]
  field_simp

end ThresholdHeatingRateForALow
